import Mathlib

/-!
# Oxygen pressure in humid nitrogen: effect of water and temperature

Humid nitrogen contains small amounts of hydrogen and oxygen in equilibrium with water, H₂O ⇌ H₂ + ½ O₂. The gases are ideal, and pressures are in units of 1 bar. K_d is the dissociation constant and w the equilibrium water pressure.

In the first theorem, x is the square root of the oxygen pressure p(O₂), and q = p(O₂) − p(H₂)/2 is the oxygen excess, here positive. Mass action gives x³ − qx = K_d w/2. The left side of the theorem is the sensitivity d ln p(O₂)/d ln w at fixed q and K_d.

In the second theorem, x is the temperature, q = ΔH/R and y = ΔS/R, with dissociation enthalpy ΔH and entropy ΔS independent of temperature and R the gas constant. Then ln K_d = −q/x + y. At fixed w, the oxygen pressure at zero excess is (K_d w/2)^(2/3), so its logarithm varies with temperature as (2/3) ln K_d.
-/

open Real

namespace OxygenPressureInHumidNitrogenEffect

/-- With B = x³ − qx, the sensitivity of the oxygen pressure to the water pressure, 2B/(x·dB/dx), equals 2B/(2x³ + B). -/
theorem oxygen_pressure_sensitivity_to_water_at_fixed_excess (x q : ℝ) (hx : 0 < x) (hq : 0 < q) (hne : x * deriv (fun x ↦ x ^ 3 - q * x) x ≠ 0)
    (hne1 : 2 * x ^ 3 + (x ^ 3 - q * x) ≠ 0) :
    2 * (x ^ 3 - q * x) / (x * deriv (fun x ↦ x ^ 3 - q * x) x) = 2 * (x ^ 3 - q * x) / (2 * x ^ 3 + (x ^ 3 - q * x)) := by
  have hder : HasDerivAt (fun x ↦ x ^ 3 - q * x) _ x :=
    ((hasDerivAt_id' _).fun_pow 3).fun_sub ((hasDerivAt_id' _).const_mul q)
  rw [hder.deriv]
  ring

/-- The derivative of (2/3) ln K_d with respect to temperature is 2q/(3x²), which is 2ΔH/(3RT²) at temperature T. -/
theorem temperature_derivative_of_two_thirds_log_dissociation_constant (x q y : ℝ) (hx : 0 < x) (hq : 0 < q) (hy : 0 < y) :
    deriv (fun x ↦ 2 * ((-q) / x + y) / 3) x = 2 * q / (3 * x ^ 2) := by
  have hder : HasDerivAt (fun x ↦ 2 * ((-q) / x + y) / 3) _ x :=
    ((((hasDerivAt_const _ (-q)).fun_div (hasDerivAt_id' _) (by positivity)).add_const y).const_mul 2).div_const 3
  rw [hder.deriv]
  ring

end OxygenPressureInHumidNitrogenEffect
